import Mathlib

/-!
# Inferring a sample-and-hold amplifier's load, feedback factor and noise factor from its output noise

A sample-and-hold amplifier of transconductance gs has capacitances Cl (output to ground), Cf (output to input node) and Cg (input node to ground). With the input node's charge fixed, the feedback factor is b = Cf/(Cf+Cg), the total load is C = Cl+(1−b)·Cf, and the noiseless output v obeys C·dv/dt = −b·gs·v in time t, with time constant C/(b·gs). White current noise of one-sided density 4·th·g·gs (th is Boltzmann's constant times temperature, g the noise factor) gives output variance g·th/(b·C).

The readings are the rms output noise, p0 without and p1 with a capacitance dd added from output to ground, and the time constant ts without dd. They yield estimates Cs = dd/((p0/p1)²−1) of the total load without dd, Bs = Cs/(gs·ts) of the feedback factor, and Qs = Cs·p0²/th of the ratio g/b. Ks denotes p0²/(p0²−p1²).
-/

open Real

namespace InferringASampleAndHoldAmplifier

/-- The total load Cl + (1−b)·Cf, with b = Cf/(Cf+Cg), equals Cl plus the series capacitance Cf·Cg/(Cf+Cg) of the feedback network. -/
theorem total_load_eq_output_capacitance_plus_series_capacitance (Cl Cf Cg : ℝ) (hCl : 0 < Cl) (hCf : 0 < Cf) (hCg : 0 < Cg) :
    Cl + Cf * (1 - Cf / (Cf + Cg)) = Cl + Cf * Cg / (Cf + Cg) := by
  field_simp
  ring

/-- The decaying output v = exp(−b·gs·t/C) satisfies the noiseless equation of motion C·dv/dt = −b·gs·v for t > 0. -/
theorem exponential_decay_satisfies_noiseless_equation (t b gs C : ℝ) (ht : 0 < t) (hb : 0 < b) (hgs : 0 < gs) (hC : 0 < C) :
    C * deriv (fun t ↦ exp ((-b) * gs * t / C)) t = (-b) * gs * exp ((-b) * gs * t / C) := by
  have hder : HasDerivAt (fun t ↦ exp ((-b) * gs * t / C)) _ t :=
    (((hasDerivAt_id' _).const_mul ((-b) * gs)).div_const C).exp
  rw [hder.deriv]
  field_simp

/-- The squared total load times the output variance g·th/(b·C), divided by the product of the transconductance gs, the time constant C/(b·gs) and the thermal energy th, equals the noise factor g. -/
theorem noise_factor_from_variance_and_time_constant (th g b gs C : ℝ) (hth : 0 < th) (hg : 0 < g) (hb : 0 < b) (hgs : 0 < gs) (hC : 0 < C) :
    C ^ 2 * (g * th / (b * C)) / (gs * (C / (b * gs)) * th) = g := by
  field_simp

/-- The factor Ks = p0²/(p0²−p1²) equals 1 + Cs/dd, one plus the ratio of the inferred load to the added capacitance. -/
theorem noise_reading_factor_eq_one_add_load_ratio (dd p0 p1 Cs Ks : ℝ) (hdd : 0 < dd) (hp0 : 0 < p0) (hp1 : 0 < p1)
    (hne : (p0 / p1) ^ 2 - 1 ≠ 0) (hne1 : p0 ^ 2 - p1 ^ 2 ≠ 0)
    (eCs : Cs = dd / ((p0 / p1) ^ 2 - 1)) (eKs : Ks = p0 ^ 2 / (p0 ^ 2 - p1 ^ 2)) :
    Ks = 1 + Cs / dd := by
  subst eKs eCs
  field_simp
  ring

/-- The relative sensitivity p0·(∂Bs/∂p0)/Bs of the inferred feedback factor Bs to the noise reading p0 equals −2·Ks. The derivative is taken at fixed p1, dd, gs and ts. -/
theorem relative_sensitivity_of_feedback_factor_to_noise_reading (gs dd p0 p1 ts Cs Bs Ks : ℝ) (hgs : 0 < gs) (hdd : 0 < dd) (hp0 : 0 < p0) (hp1 : 0 < p1)
    (hts : 0 < ts) (hne : (p0 / p1) ^ 2 - 1 ≠ 0) (hne1 : p0 ^ 2 - p1 ^ 2 ≠ 0) (hne2 : Bs ≠ 0)
    (eCs : Cs = dd / ((p0 / p1) ^ 2 - 1)) (eBs : Bs = Cs / (gs * ts))
    (eKs : Ks = p0 ^ 2 / (p0 ^ 2 - p1 ^ 2)) :
    p0 * deriv (fun p0 ↦ dd / ((p0 / p1) ^ 2 - 1) / (gs * ts)) p0 / Bs = (-2) * Ks := by
  subst eKs eBs eCs
  have hder : HasDerivAt (fun p0 ↦ dd / ((p0 / p1) ^ 2 - 1) / (gs * ts)) _ p0 :=
    ((hasDerivAt_const _ dd).fun_div ((((hasDerivAt_id' _).div_const p1).fun_pow 2).sub_const 1) hne).div_const (gs * ts)
  rw [hder.deriv]
  grind

/-- The relative sensitivity p0·(∂Qs/∂p0)/Qs of Qs, the inferred ratio of noise factor to feedback factor, to the noise reading p0 equals 2 − 2·Ks. The derivative is taken at fixed p1, dd and th, and includes the dependence of Cs on p0. -/
theorem relative_sensitivity_of_noise_to_feedback_ratio_to_noise_reading (th dd p0 p1 Ks Cs Qs : ℝ) (hth : 0 < th) (hdd : 0 < dd) (hp0 : 0 < p0) (hp1 : 0 < p1)
    (hne : p0 ^ 2 - p1 ^ 2 ≠ 0) (hne1 : (p0 / p1) ^ 2 - 1 ≠ 0) (hne2 : Qs ≠ 0)
    (eKs : Ks = p0 ^ 2 / (p0 ^ 2 - p1 ^ 2)) (eCs : Cs = dd / ((p0 / p1) ^ 2 - 1))
    (eQs : Qs = Cs * p0 ^ 2 / th) :
    p0 * deriv (fun p0 ↦ dd / ((p0 / p1) ^ 2 - 1) * p0 ^ 2 / th) p0 / Qs = 2 - 2 * Ks := by
  subst eQs eCs eKs
  have hder : HasDerivAt (fun p0 ↦ dd / ((p0 / p1) ^ 2 - 1) * p0 ^ 2 / th) _ p0 :=
    (((hasDerivAt_const _ dd).fun_div ((((hasDerivAt_id' _).div_const p1).fun_pow 2).sub_const 1) hne1).fun_mul ((hasDerivAt_id' _).fun_pow 2)).div_const th
  rw [hder.deriv]
  grind

end InferringASampleAndHoldAmplifier
